import Mathlib

/-!
# Angular dependence of the lower electronic state for A and E levels coupled by an e′ mode

A defect with D3h symmetry has a level ²A₂′ (state |A⟩) at energy −D and a level ²E′ (states |X⟩, |Y⟩) at energy +D; D may have either sign. An e′ vibration with coordinates x = r cos(ph) and y = r sin(ph), of radius r > 0 and angle ph, couples them through fc·(x|A⟩⟨X| + y|A⟩⟨Y|) plus its conjugate, where fc > 0 is the linear coupling strength. Linear coupling within the E pair, anharmonic terms and spin-orbit coupling are omitted.

With S = √(D² + fc²r²), the lowest electronic eigenvalue is −S. Its real normalized eigenvector |L⟩ is taken as given, with components along |A⟩, |X⟩ and |Y⟩, respectively:

v1 = √((S + D)/(2S)),
v2 = −√((S − D)/(2S))·cos(ph),
v3 = −√((S − D)/(2S))·sin(ph).

Derivatives are with respect to ph at fixed r.
-/

open Real

namespace AngularDependenceOfTheLowerElectronic

/-- The |X⟩ component of the lower state returns to its value v2 when the angle ph increases by 2π at fixed radius. -/
theorem lower_state_x_component_periodic (D ph fc r S v2 : ℝ) (hfc : 0 < fc) (hr : 0 < r) (hne : 2 * S ≠ 0)
    (hne1 : 2 * √(D ^ 2 + fc ^ 2 * r ^ 2) ≠ 0) (eS : S = √(D ^ 2 + fc ^ 2 * r ^ 2))
    (ev2 : v2 = (-√((S - D) / (2 * S))) * cos ph) :
    (-√((√(D ^ 2 + fc ^ 2 * r ^ 2) - D) / (2 * √(D ^ 2 + fc ^ 2 * r ^ 2)))) * cos (ph + 2 * π) = v2 := by
  subst ev2 eS
  norm_num

/-- The |Y⟩ component of the lower state returns to its value v3 when the angle ph increases by 2π at fixed radius. -/
theorem lower_state_y_component_periodic (D ph fc r S v3 : ℝ) (hfc : 0 < fc) (hr : 0 < r) (hne : 2 * S ≠ 0)
    (hne1 : 2 * √(D ^ 2 + fc ^ 2 * r ^ 2) ≠ 0) (eS : S = √(D ^ 2 + fc ^ 2 * r ^ 2))
    (ev3 : v3 = (-√((S - D) / (2 * S))) * sin ph) :
    (-√((√(D ^ 2 + fc ^ 2 * r ^ 2) - D) / (2 * √(D ^ 2 + fc ^ 2 * r ^ 2)))) * sin (ph + 2 * π) = v3 := by
  subst ev3 eS
  norm_num

/-- The lower state (v1, v2, v3) is orthogonal to its derivative with respect to the angle ph. The derivative of v1, which does not depend on ph, is entered as 0. -/
theorem lower_state_orthogonal_to_angular_derivative (D ph fc r S v1 v2 v3 : ℝ) (hfc : 0 < fc) (hr : 0 < r) (hne : 2 * S ≠ 0)
    (hne1 : 2 * √(D ^ 2 + fc ^ 2 * r ^ 2) ≠ 0) (eS : S = √(D ^ 2 + fc ^ 2 * r ^ 2))
    (ev1 : v1 = √((S + D) / (2 * S))) (ev2 : v2 = (-√((S - D) / (2 * S))) * cos ph)
    (ev3 : v3 = (-√((S - D) / (2 * S))) * sin ph) :
    v1 * 0 + v2 * deriv (fun ph ↦ (-√((√(D ^ 2 + fc ^ 2 * r ^ 2) - D) / (2 * √(D ^ 2 + fc ^ 2 * r ^ 2)))) * cos ph) ph + v3 * deriv (fun ph ↦ (-√((√(D ^ 2 + fc ^ 2 * r ^ 2) - D) / (2 * √(D ^ 2 + fc ^ 2 * r ^ 2)))) * sin ph) ph = 0 := by
  subst ev3 ev2 ev1 eS
  have hder1 : HasDerivAt (fun ph ↦ (-√((√(D ^ 2 + fc ^ 2 * r ^ 2) - D) / (2 * √(D ^ 2 + fc ^ 2 * r ^ 2)))) * cos ph) _ ph :=
    (hasDerivAt_id' _).cos.const_mul (-√((√(D ^ 2 + fc ^ 2 * r ^ 2) - D) / (2 * √(D ^ 2 + fc ^ 2 * r ^ 2))))
  have hder2 : HasDerivAt (fun ph ↦ (-√((√(D ^ 2 + fc ^ 2 * r ^ 2) - D) / (2 * √(D ^ 2 + fc ^ 2 * r ^ 2)))) * sin ph) _ ph :=
    (hasDerivAt_id' _).sin.const_mul (-√((√(D ^ 2 + fc ^ 2 * r ^ 2) - D) / (2 * √(D ^ 2 + fc ^ 2 * r ^ 2))))
  rw [hder1.deriv, hder2.deriv]
  ring

end AngularDependenceOfTheLowerElectronic
